import Mathlib

/-!
# First-order rounding errors of two formulas for the minority hole density

A semiconductor in equilibrium has fully ionised dopants with net donor density Ns. With charge neutrality and Boltzmann statistics, the hole density ps obeys ps(Ns + ps) = nᵢ², where nᵢ is the intrinsic density. With S = √(Ns² + 4nᵢ²) = Ns + 2ps, it can be computed as (S − Ns)/2 (form A) or as 2nᵢ²/(Ns + S) (form B).

In floating-point arithmetic each rounding multiplies a result by 1 plus a relative error. Here th is the relative error of the computed S; d1 is that of the subtraction in form A, or of the addition in form B; d2 is that of the division in form B. All errors are scaled by a common parameter d, so the derivative with respect to d at d = 0, divided by ps, is the first-order relative error. The theorems take Ns, ps, th, d1 and d2 positive.
-/

open Real

namespace FirstOrderRoundingErrorsOfTwo

/-- To first order, the relative rounding error of the hole density computed by form A, (S − Ns)/2, is S·th/(2ps) + d1, where S = Ns + 2ps. -/
theorem subtraction_form_first_order_relative_error (Ns ps d1 th : ℝ) (hNs : 0 < Ns) (hps : 0 < ps) (hd1 : 0 < d1) (hth : 0 < th) :
    deriv (fun d ↦ ((Ns + 2 * ps) * (1 + d * th) - Ns) * (1 + d * d1) / 2) 0 / ps = (Ns + 2 * ps) * th / (2 * ps) + d1 := by
  have hder : HasDerivAt (fun d ↦ ((Ns + 2 * ps) * (1 + d * th) - Ns) * (1 + d * d1) / 2) _ 0 :=
    ((((((hasDerivAt_id' _).mul_const th).const_add 1).const_mul (Ns + 2 * ps)).sub_const Ns).fun_mul (((hasDerivAt_id' _).mul_const d1).const_add 1)).div_const 2
  rw [hder.deriv]
  field_simp
  ring

/-- To first order, the relative rounding error of the hole density computed by form B, 2nᵢ²/(Ns + S), is −S·th/(Ns + S) − d1 + d2, where S = Ns + 2ps. -/
theorem quotient_form_first_order_relative_error (Ns ps d1 d2 th : ℝ) (hNs : 0 < Ns) (hps : 0 < ps) (hd1 : 0 < d1) (hd2 : 0 < d2)
    (hth : 0 < th) (hne : (Ns + (Ns + 2 * ps) * (1 + 0 * th)) * (1 + 0 * d1) ≠ 0) :
    deriv (fun d ↦ 2 * ps * (Ns + ps) * (1 + d * d2) / ((Ns + (Ns + 2 * ps) * (1 + d * th)) * (1 + d * d1))) 0 / ps = (-(Ns + 2 * ps)) * th / (2 * Ns + 2 * ps) - d1 + d2 := by
  have hder : HasDerivAt (fun d ↦ 2 * ps * (Ns + ps) * (1 + d * d2) / ((Ns + (Ns + 2 * ps) * (1 + d * th)) * (1 + d * d1))) _ 0 :=
    ((((hasDerivAt_id' _).mul_const d2).const_add 1).const_mul (2 * ps * (Ns + ps))).fun_div ((((((hasDerivAt_id' _).mul_const th).const_add 1).const_mul (Ns + 2 * ps)).const_add Ns).fun_mul (((hasDerivAt_id' _).mul_const d1).const_add 1)) (by positivity)
  rw [hder.deriv]
  field_simp
  ring

end FirstOrderRoundingErrorsOfTwo
